import Mathlib

/-!
# Standard Reaction Free Energy and van 't Hoff Slope at Constant Reaction Heat Capacity

Two pure solids are converted into each other by a reaction with ideal gases. The standard reaction heat capacity C0 is independent of temperature. H0 and S0 are the standard reaction enthalpy and entropy at the reference temperature t0, t is the absolute temperature, and Rg is the gas constant. H0, S0 and C0 are taken as positive. The standard reaction free energy at t is then H0 − t·S0 + C0·(t − t0 − t·log(t/t0)), where log is the natural logarithm. On the boundary between the two solids the reaction free energy is zero, so the logarithm of the reaction quotient of the gases equals minus the standard reaction free energy divided by Rg·t.
-/

open Real

namespace StandardReactionFreeEnergyAndVan

/-- The derivative of the standard reaction free energy with respect to temperature is minus the standard reaction entropy at t, which is S0 + C0·log(t/t0). -/
theorem deriv_standard_free_energy_eq_neg_entropy (t t0 H0 S0 C0 : ℝ) (ht : 0 < t) (ht0 : 0 < t0) (hH0 : 0 < H0) (hS0 : 0 < S0)
    (hC0 : 0 < C0) :
    deriv (fun t ↦ H0 - t * S0 + C0 * (t - t0 - t * log (t / t0))) t = -(S0 + C0 * log (t / t0)) := by
  have hder : HasDerivAt (fun t ↦ H0 - t * S0 + C0 * (t - t0 - t * log (t / t0))) _ t :=
    (((hasDerivAt_id' _).mul_const S0).const_sub H0).fun_add ((((hasDerivAt_id' _).sub_const t0).fun_sub ((hasDerivAt_id' _).fun_mul (((hasDerivAt_id' _).div_const t0).log (by positivity)))).const_mul C0)
  rw [hder.deriv]
  field_simp
  ring

/-- The derivative of the logarithm of the boundary reaction quotient with respect to temperature is the standard reaction enthalpy at t, H0 + C0·(t − t0), divided by Rg·t². -/
theorem deriv_log_boundary_quotient_eq_enthalpy_div (t t0 H0 S0 C0 Rg : ℝ) (ht : 0 < t) (ht0 : 0 < t0) (hH0 : 0 < H0) (hS0 : 0 < S0)
    (hC0 : 0 < C0) (hRg : 0 < Rg) :
    deriv (fun t ↦ (-(H0 - t * S0 + C0 * (t - t0 - t * log (t / t0)))) / (Rg * t)) t = (H0 + C0 * (t - t0)) / (Rg * t ^ 2) := by
  have hder : HasDerivAt (fun t ↦ (-(H0 - t * S0 + C0 * (t - t0 - t * log (t / t0)))) / (Rg * t)) _ t :=
    ((((hasDerivAt_id' _).mul_const S0).const_sub H0).fun_add ((((hasDerivAt_id' _).sub_const t0).fun_sub ((hasDerivAt_id' _).fun_mul (((hasDerivAt_id' _).div_const t0).log (by positivity)))).const_mul C0)).fun_neg.fun_div ((hasDerivAt_id' _).const_mul Rg) (by positivity)
  rw [hder.deriv]
  field_simp
  ring

end StandardReactionFreeEnergyAndVan
